import Mathlib

/-!
# Overlap of space-filling atomic spheres: lens volume and empty spheres in rocksalt

In the atomic-sphere approximation, spheres centred on a crystal's sites have a total volume equal to the crystal's, so they overlap. Two spheres of radii s1 and s2, centred at 0 and d on the x axis, share a lens made of two caps meeting at the plane x₀ = (d²+s1²−s2²)/(2d). Write sg = s1+s2 and dl = s1−s2. A cap of height h on a sphere of radius s has volume π(3sh²−h³)/3. The radial overlap of two spheres is their radius sum divided by their distance, minus one. For equal radii w, the volume per site is 4πw³/3 and the nearest-neighbour overlap is q = 2w/d−1. In rocksalt, tt is the cation-to-anion radius ratio, and empty spheres (without nuclei) in the tetrahedral holes have u times the anion radius.
-/

open Real

namespace OverlapOfSpaceFillingAtomicSpheres

/-- A plane at position x > 0 cuts the two spheres in discs of squared radii s1² − x² and s2² − (x − d)². The first minus the second equals 2d(x₀ − x). -/
theorem difference_of_squared_disc_radii (x s1 s2 d : ℝ) (hx : 0 < x) (hs1 : 0 < s1) (hs2 : 0 < s2) (hd : 0 < d) :
    s1 ^ 2 - x ^ 2 - (s2 ^ 2 - (x - d) ^ 2) = 2 * d * ((d ^ 2 + s1 ^ 2 - s2 ^ 2) / (2 * d) - x) := by
  field_simp
  ring

/-- The height h₁ = s1 − x₀ of the cap of sphere 1 equals (s1 + s2 − d)(d − (s1 − s2))/(2d). -/
theorem first_cap_height_factorization (s1 s2 d : ℝ) (hs1 : 0 < s1) (hs2 : 0 < s2) (hd : 0 < d) :
    s1 - (d ^ 2 + s1 ^ 2 - s2 ^ 2) / (2 * d) = (s1 + s2 - d) * (d - (s1 - s2)) / (2 * d) := by
  field_simp
  ring

/-- The height h₂ = s2 − (d − x₀) of the cap of sphere 2 equals (s1 + s2 − d)(d + (s1 − s2))/(2d). -/
theorem second_cap_height_factorization (s1 s2 d : ℝ) (hs1 : 0 < s1) (hs2 : 0 < s2) (hd : 0 < d) :
    s2 - d + (d ^ 2 + s1 ^ 2 - s2 ^ 2) / (2 * d) = (s1 + s2 - d) * (d + (s1 - s2)) / (2 * d) := by
  field_simp
  ring

/-- With the radii and cap heights written in terms of sg, dl > 0 and d, the sum s1·h₁² + s2·h₂² equals (sg − d)²[sg(d² + dl²) − 2d·dl²]/(4d²). -/
theorem radius_weighted_sum_of_squared_cap_heights (d sg dl : ℝ) (hd : 0 < d) (hsg : 0 < sg) (hdl : 0 < dl) :
    (sg + dl) / 2 * ((sg - d) * (d - dl) / (2 * d)) ^ 2 + (sg - dl) / 2 * ((sg - d) * (d + dl) / (2 * d)) ^ 2 = (sg - d) ^ 2 * (sg * (d ^ 2 + dl ^ 2) - 2 * d * dl ^ 2) / (4 * d ^ 2) := by
  ring

/-- For dl > 0, the sum h₁³ + h₂³ of the cubed cap heights equals (sg − d)³(d² + 3dl²)/(4d²). -/
theorem sum_of_cubed_cap_heights (d sg dl : ℝ) (hd : 0 < d) (hsg : 0 < sg) (hdl : 0 < dl) :
    ((sg - d) * (d - dl) / (2 * d)) ^ 3 + ((sg - d) * (d + dl) / (2 * d)) ^ 3 = (sg - d) ^ 3 * (d ^ 2 + 3 * dl ^ 2) / (4 * d ^ 2) := by
  field_simp
  ring

/-- The factor 3sg(d² + dl²) − 6d·dl² − (sg − d)(d² + 3dl²), which arises on adding the two cap volumes, reduces to d(d² + 2d·sg − 3dl²). -/
theorem lens_volume_bracket_simplification (d sg dl : ℝ) (hd : 0 < d) (hsg : 0 < sg) (hdl : 0 < dl) :
    3 * sg * (d ^ 2 + dl ^ 2) - 6 * d * dl ^ 2 - (sg - d) * (d ^ 2 + 3 * dl ^ 2) = d * (d ^ 2 + 2 * d * sg - 3 * dl ^ 2) := by
  ring

/-- For equal spheres at distance d = 2w/(1 + q), the lens volume π(4w + d)(2w − d)²/12 divided by twice the volume per site equals q²(3 + 2q)/(4(1 + q)³). -/
theorem half_lens_volume_per_site_volume_in_terms_of_overlap (w q : ℝ) (hw : 0 < w) (hq : 0 < q) :
    π * (4 * w + 2 * w / (1 + q)) * (2 * w - 2 * w / (1 + q)) ^ 2 / 12 / (2 * 4 * π * w ^ 3 / 3) = q ^ 2 * (3 + 2 * q) / (4 * (1 + q) ^ 3) := by
  field_simp
  ring

/-- In rocksalt, the logarithmic derivative of one plus the anion–empty-sphere overlap with respect to u has the numerator 1 + tt³ − 2u². At u = tt this expression factors as (1 − tt)(1 + tt − tt²). -/
theorem anion_empty_overlap_slope_numerator_factorization (tt : ℝ) (htt : 0 < tt) :
    1 + tt ^ 3 - 2 * tt ^ 2 = (1 - tt) * (1 + tt - tt ^ 2) := by
  ring

/-- The cation radius ratio tt exceeds u* = √3(1 + tt)/2 − 1, the empty-sphere ratio at which the cation–anion and anion–empty-sphere overlaps in rocksalt are equal, by (1 − √3/2)(1 + tt). -/
theorem cation_ratio_minus_crossing_empty_sphere_ratio (tt : ℝ) (htt : 0 < tt) :
    tt - (√3 * (1 + tt) / 2 - 1) = (1 - √3 / 2) * (1 + tt) := by
  ring

/-- The factor (1 + tt)³/(1 + tt³), which appears in the cube of one plus the cation–anion overlap of rocksalt without empty spheres, equals (1 + tt)²/(1 − tt + tt²). -/
theorem rocksalt_overlap_factor_without_empty_spheres (tt : ℝ) (htt : 0 < tt) (hne : 1 - tt + tt ^ 2 ≠ 0) :
    (1 + tt) ^ 3 / (1 + tt ^ 3) = (1 + tt) ^ 2 / (1 - tt + tt ^ 2) := by
  field_simp
  ring

end OverlapOfSpaceFillingAtomicSpheres
